import Mathlib

/-!
# Residual compression of a polishing pad under repeated wafer passes

A column of a rotating polishing pad is modelled as an instantaneous spring in series with a Kelvin–Voigt element (modulus E₁, viscosity η). Each turn it bears a constant stress S for time ta, then none for time tb. The element's delayed strain ε₁ obeys Ts·dε₁/dt + ε₁ = stress/E₁, with retardation time Ts = η/E₁; ee = S/E₁ is the fully developed delayed strain.

Within a loaded or unloaded interval, tau is the elapsed time, rr the initial delayed strain, and eload or efree, respectively, the delayed strain at tau. The decay factors are aS = exp(−ta/Ts), bS = exp(−tb/Ts) and qS = exp(−(ta+tb)/Ts). In the periodic state, the delayed strain peaks at pS = ee(1−aS)/(1−qS), and the residual strain before reloading is rS = ee(1−aS)bS/(1−qS); these expressions are taken as given. The variable u is a duration divided by Ts.
-/

open Real

namespace ResidualCompressionOfAPolishingPad

/-- Under the wafer, the delayed strain eload = ee + (rr − ee)·exp(−tau/Ts) satisfies Ts·d(eload)/d(tau) + eload = ee. -/
theorem loaded_strain_satisfies_kelvin_voigt_equation (tau Ts ee rr eload : ℝ) (htau : 0 < tau) (hTs : 0 < Ts) (hee : 0 < ee) (hrr : 0 < rr)
    (eeload : eload = ee + (rr - ee) * exp ((-tau) / Ts)) :
    Ts * deriv (fun tau ↦ ee + (rr - ee) * exp ((-tau) / Ts)) tau + eload = ee := by
  subst eeload
  have hder : HasDerivAt (fun tau ↦ ee + (rr - ee) * exp ((-tau) / Ts)) _ tau :=
    (((hasDerivAt_id' _).fun_neg.div_const Ts).exp.const_mul (rr - ee)).const_add ee
  rw [hder.deriv]
  field_simp
  ring

/-- Away from the wafer, the delayed strain efree = rr·exp(−tau/Ts) satisfies the stress-free equation Ts·d(efree)/d(tau) = −efree. -/
theorem unloaded_strain_satisfies_recovery_equation (tau Ts rr efree : ℝ) (htau : 0 < tau) (hTs : 0 < Ts) (hrr : 0 < rr)
    (eefree : efree = rr * exp ((-tau) / Ts)) :
    Ts * deriv (fun tau ↦ rr * exp ((-tau) / Ts)) tau = -efree := by
  subst eefree
  have hder : HasDerivAt (fun tau ↦ rr * exp ((-tau) / Ts)) _ tau :=
    ((hasDerivAt_id' _).fun_neg.div_const Ts).exp.const_mul rr
  rw [hder.deriv]
  field_simp

/-- The periodic peak delayed strain pS, multiplied by the decay factor exp(−tb/Ts) of the unloaded interval, equals the periodic residual strain rS. -/
theorem periodic_peak_decays_to_residual_strain (Ts ta tb ee aS qS pS bS rS : ℝ) (hTs : 0 < Ts) (hta : 0 < ta) (htb : 0 < tb)
    (hee : 0 < ee) (hne : 1 - qS ≠ 0) (eaS : aS = exp ((-ta) / Ts))
    (eqS : qS = exp ((-(ta + tb)) / Ts)) (epS : pS = ee * (1 - aS) / (1 - qS))
    (ebS : bS = exp ((-tb) / Ts)) (erS : rS = ee * (1 - aS) * bS / (1 - qS)) :
    pS * exp ((-tb) / Ts) = rS := by
  subst erS ebS epS eqS eaS
  ring

/-- The ripple of the delayed strain in the periodic state, peak pS minus residual rS, equals ee·(1 − aS)(1 − bS)/(1 − qS). -/
theorem periodic_ripple_in_terms_of_decay_factors (Ts ta tb ee aS bS qS pS rS : ℝ) (hTs : 0 < Ts) (hta : 0 < ta) (htb : 0 < tb)
    (hee : 0 < ee) (hne : 1 - qS ≠ 0) (eaS : aS = exp ((-ta) / Ts))
    (ebS : bS = exp ((-tb) / Ts)) (eqS : qS = exp ((-(ta + tb)) / Ts))
    (epS : pS = ee * (1 - aS) / (1 - qS)) (erS : rS = ee * (1 - aS) * bS / (1 - qS)) :
    pS - rS = ee * (1 - aS) * (1 - bS) / (1 - qS) := by
  subst erS epS eqS ebS eaS
  ring

/-- For u > 0, the function g(u) = u/(1 − exp(−u)), which enters the dependence of the residual strain on platen speed, has the derivative (1 − (1 + u)·exp(−u))/(1 − exp(−u))² with respect to u. -/
theorem derivative_of_speed_dependence_function (u : ℝ) (hu : 0 < u) (hne : 1 - exp (-u) ≠ 0) (hne1 : (1 - exp (-u)) ^ 2 ≠ 0) :
    deriv (fun u ↦ u / (1 - exp (-u))) u = (1 - (1 + u) * exp (-u)) / (1 - exp (-u)) ^ 2 := by
  have hder : HasDerivAt (fun u ↦ u / (1 - exp (-u))) _ u :=
    (hasDerivAt_id' _).fun_div ((hasDerivAt_id' _).fun_neg.exp.const_sub 1) hne
  rw [hder.deriv]
  ring

end ResidualCompressionOfAPolishingPad
